import Mathlib

/-!
# Potential drop in an n-well stripe with one or two ties

A rectangular n-well stripe collects electrons from the substrate through its floor, and they leave through a tie along one edge or through ties along two opposite edges. The state is steady, the collection is uniform over the floor, the potential is uniform over the depth, and the ties have no resistance. Rs is the sheet resistance of the well, j the magnitude of the collected current density, and Itot the total collected current. L is the length of the stripe from the tie to the opposite edge, which is the second tie if there are two, and W is its width along a tie. At distance x from a tie, the well potential lies below the tie potential by Rs·j·(L·x − x²/2) with one tie, and by Rs·j·x·(L − x)/2 with two, where j = Itot/(W·L).
-/

open Real

namespace PotentialDropInAnNWell

/-- In a stripe with one tie, the potential drop at half the length is 3/4 of the drop at the far edge. -/
theorem one_tie_drop_at_half_length_ratio (L j Rs : ℝ) (hL : 0 < L) (hj : 0 < j) (hRs : 0 < Rs)
    (hne : Rs * j * (L * L - L ^ 2 / 2) ≠ 0) :
    Rs * j * (L * (L / 2) - (L / 2) ^ 2 / 2) / (Rs * j * (L * L - L ^ 2 / 2)) = 3 / 4 := by
  field_simp
  ring

/-- In a stripe tied along two opposite edges, the potential drop at the midline is Rs·Itot·L/(8·W). -/
theorem two_tie_midline_drop (L W Rs Itot : ℝ) (hL : 0 < L) (hW : 0 < W) (hRs : 0 < Rs) (hItot : 0 < Itot) :
    Rs * Itot / (W * L) * (L / 2) * (L - L / 2) / 2 = Rs * Itot * L / (8 * W) := by
  field_simp
  ring

end PotentialDropInAnNWell
